import Mathlib

/-!
# Derivatives of the Fermi–Dirac and Bose–Einstein occupations

Consider an isolated ideal gas of identical, non-interacting fermions or bosons in a fixed volume, with its one-particle states grouped into large cells of equal energy. Maximising the number of microstates at fixed particle number and energy gives the most probable occupation per state of energy ε. It is n̄ = 1/(exp y + 1) for fermions and n̄ = 1/(exp y − 1) for bosons. The dimensionless variable is y = α + βε, where α and β are the Lagrange multipliers for particle number and energy. In terms of the temperature T, the chemical potential μ and the Boltzmann constant k, y = (ε − μ)/(kT). Both theorems assume y > 0, which at positive temperature means a state above the chemical potential. Derivatives are taken with respect to y.
-/

open Real

namespace DerivativesOfTheFermiDiracAnd

/-- For y > 0, the Fermi–Dirac occupation n̄ = 1/(exp y + 1) has the derivative dn̄/dy = −n̄(1 − n̄). -/
theorem deriv_fermi_dirac_occupation (y : ℝ) (hy : 0 < y) :
    deriv (fun y ↦ 1 / (exp y + 1)) y = (-(1 / (exp y + 1))) * (1 - 1 / (exp y + 1)) := by
  have hder : HasDerivAt (fun y ↦ 1 / (exp y + 1)) _ y :=
    (hasDerivAt_const _ 1).fun_div ((hasDerivAt_id' _).exp.add_const 1) (by positivity)
  rw [hder.deriv]
  field_simp
  ring

/-- For y > 0, where the denominator is nonzero, the Bose–Einstein occupation n̄ = 1/(exp y − 1) has the derivative dn̄/dy = −n̄(1 + n̄). -/
theorem deriv_bose_einstein_occupation (y : ℝ) (hy : 0 < y) (hne : exp y - 1 ≠ 0) :
    deriv (fun y ↦ 1 / (exp y - 1)) y = (-(1 / (exp y - 1))) * (1 + 1 / (exp y - 1)) := by
  have hder : HasDerivAt (fun y ↦ 1 / (exp y - 1)) _ y :=
    (hasDerivAt_const _ 1).fun_div ((hasDerivAt_id' _).exp.sub_const 1) hne
  rw [hder.deriv]
  field_simp
  ring

end DerivativesOfTheFermiDiracAnd
